import Mathlib

/-!
# Apparent activation energies of silicon oxide growth

An oxide of thickness x grows on initially bare silicon at constant temperature T and oxidant pressure. Oxidant diffuses through the oxide with diffusivity Dd and reacts at the silicon interface with rate coefficient kr; in steady state the two fluxes are equal. Cs is the oxidant concentration at the outer surface of the oxide, and Ns the number of oxidant molecules built into unit volume of oxide. The parabolic rate constant is Bs = 2·Dd·Cs/Ns, the linear one Ls = kr·Cs/Ns, and As = Bs/Ls is a length. With b = 1/(k_B·T), they follow Bs = B0·exp(−p·b) and Ls = L0·exp(−q·b), with constant prefactors B0, L0 and activation energies p, q. The thickness reached at time t is xs, and g = x/As.
-/

open Real

namespace ApparentActivationEnergiesOfSiliconOxide

/-- The linear-parabolic growth rate Bs/(As + 2x), written with As = 2·Dd/kr, equals the interface reaction rate per unit area divided by Ns. The oxidant concentration at the interface is here Cs/(1 + kr·x/Dd). -/
theorem growth_rate_linear_parabolic_eq_interface_reaction (x Dd kr Cs Ns : ℝ) (hx : 0 < x) (hDd : 0 < Dd) (hkr : 0 < kr) (hCs : 0 < Cs)
    (hNs : 0 < Ns) :
    2 * Dd * Cs / Ns / (2 * Dd / kr + 2 * x) = kr / Ns * Cs / (1 + kr * x / Dd) := by
  field_simp

/-- At fixed thickness x, the apparent activation energy of the growth rate, −∂ ln(rate)/∂b, is (As·q + 2x·p)/(As + 2x). -/
theorem growth_rate_activation_energy_at_fixed_thickness (b B0 L0 p q x Bs Ls As : ℝ) (hb : 0 < b) (hB0 : 0 < B0) (hL0 : 0 < L0) (hp : 0 < p)
    (hq : 0 < q) (hx : 0 < x) (eBs : Bs = B0 * exp ((-p) * b))
    (eLs : Ls = L0 * exp ((-q) * b)) (eAs : As = Bs / Ls) :
    -deriv (fun b ↦ log (B0 * exp ((-p) * b) / (B0 * exp ((-p) * b) / (L0 * exp ((-q) * b)) + 2 * x))) b = (As * q + 2 * x * p) / (As + 2 * x) := by
  subst eAs eLs eBs
  have hder : HasDerivAt (fun b ↦ log (B0 * exp ((-p) * b) / (B0 * exp ((-p) * b) / (L0 * exp ((-q) * b)) + 2 * x))) _ b :=
    ((((hasDerivAt_id' _).const_mul (-p)).exp.const_mul B0).fun_div (((((hasDerivAt_id' _).const_mul (-p)).exp.const_mul B0).fun_div (((hasDerivAt_id' _).const_mul (-q)).exp.const_mul L0) (by positivity)).add_const (2 * x)) (by positivity)).log (by positivity)
  rw [hder.deriv]
  field_simp
  ring

/-- The thickness xs = (√(As² + 4·Bs·t) − As)/2 has the time derivative Bs/(As + 2·xs) at fixed temperature. -/
theorem closed_form_thickness_satisfies_growth_law (b B0 L0 p q t Bs Ls As xs : ℝ) (hb : 0 < b) (hB0 : 0 < B0) (hL0 : 0 < L0) (hp : 0 < p)
    (hq : 0 < q) (ht : 0 < t) (hne : As + 2 * xs ≠ 0) (eBs : Bs = B0 * exp ((-p) * b))
    (eLs : Ls = L0 * exp ((-q) * b)) (eAs : As = Bs / Ls)
    (exs : xs = (√(As ^ 2 + 4 * Bs * t) - As) / 2) :
    deriv (fun t ↦ (√((B0 * exp ((-p) * b) / (L0 * exp ((-q) * b))) ^ 2 + 4 * (B0 * exp ((-p) * b)) * t) - B0 * exp ((-p) * b) / (L0 * exp ((-q) * b))) / 2) t = Bs / (As + 2 * xs) := by
  subst exs eAs eLs eBs
  have hder : HasDerivAt (fun t ↦ (√((B0 * exp ((-p) * b) / (L0 * exp ((-q) * b))) ^ 2 + 4 * (B0 * exp ((-p) * b)) * t) - B0 * exp ((-p) * b) / (L0 * exp ((-q) * b))) / 2) _ t :=
    (((((hasDerivAt_id' _).const_mul (4 * (B0 * exp ((-p) * b)))).const_add ((B0 * exp ((-p) * b) / (L0 * exp ((-q) * b))) ^ 2)).sqrt (by positivity)).sub_const (B0 * exp ((-p) * b) / (L0 * exp ((-q) * b)))).div_const 2
  rw [hder.deriv]
  ring

/-- For the time (x² + As·x)/Bs needed to grow a fixed thickness x from bare silicon, the derivative of its logarithm with respect to b is (As·q + x·p)/(As + x). -/
theorem growth_time_activation_energy_at_fixed_thickness (b B0 L0 p q x Bs Ls As : ℝ) (hb : 0 < b) (hB0 : 0 < B0) (hL0 : 0 < L0) (hp : 0 < p)
    (hq : 0 < q) (hx : 0 < x) (eBs : Bs = B0 * exp ((-p) * b))
    (eLs : Ls = L0 * exp ((-q) * b)) (eAs : As = Bs / Ls) :
    deriv (fun b ↦ log ((x ^ 2 + B0 * exp ((-p) * b) / (L0 * exp ((-q) * b)) * x) / (B0 * exp ((-p) * b)))) b = (As * q + x * p) / (As + x) := by
  subst eAs eLs eBs
  have hder : HasDerivAt (fun b ↦ log ((x ^ 2 + B0 * exp ((-p) * b) / (L0 * exp ((-q) * b)) * x) / (B0 * exp ((-p) * b)))) _ b :=
    (((((((hasDerivAt_id' _).const_mul (-p)).exp.const_mul B0).fun_div (((hasDerivAt_id' _).const_mul (-q)).exp.const_mul L0) (by positivity)).mul_const x).const_add (x ^ 2)).fun_div (((hasDerivAt_id' _).const_mul (-p)).exp.const_mul B0) (by positivity)).log (by positivity)
  rw [hder.deriv]
  field_simp
  ring

/-- The activation energy p − q of the length As, plus (1 + g)/(1 + 2g) times the activation energy 2q − p of the dimensionless time Bs·t/As² at fixed t, equals (q + g·p)/(1 + 2g). -/
theorem fixed_time_thickness_energy_contributions_sum (p q g : ℝ) (hp : 0 < p) (hq : 0 < q) (hg : 0 < g) :
    p - q + (1 + g) / (1 + 2 * g) * (2 * q - p) = (q + g * p) / (1 + 2 * g) := by
  field_simp
  ring

end ApparentActivationEnergiesOfSiliconOxide
